import Mathlib

/-!
# First-order Kane-band corrections to electron energy weights

Nondegenerate electrons in a semiconductor at lattice temperature T have the Kane band γ(E) = E(1 + αE), where γ is the parabolic kinetic energy at the same wave vector and α is the nonparabolicity. In the theorems, x = E/(kT) is the reduced energy and b = αkT the reduced nonparabolicity; b = 0 is the parabolic band.

Two weights over energy are considered. The density weight is the density of states times e⁻ˣ. The transport weight also contains the mean square velocity along one axis and the momentum relaxation time τ. For acoustic phonon scattering, τ is taken as inversely proportional to the density of states; the power law τ ∝ E^(−1/2) is treated for comparison. Each differentiated function is the factor by which the Kane band multiplies the parabolic weight, up to normalisation.
-/

open Real

namespace FirstOrderKaneBandCorrectionsTo

/-- For acoustic phonon scattering with τ inversely proportional to the Kane density of states, the Kane factor of the transport weight has derivative −3x with respect to b at b = 0, at fixed reduced energy x > 0. -/
theorem deriv_transport_factor_acoustic_phonon (x : ℝ) (hx : 0 < x) (hne : (1 + 2 * 0 * x) ^ 2 ≠ 0) :
    deriv (fun b ↦ (1 + b * x) / (1 + 2 * b * x) ^ 2) 0 = (-3) * x := by
  have hder : HasDerivAt (fun b ↦ (1 + b * x) / (1 + 2 * b * x) ^ 2) _ 0 :=
    (((hasDerivAt_id' _).mul_const x).const_add 1).fun_div (((((hasDerivAt_id' _).const_mul 2).mul_const x).const_add 1).fun_pow 2) (by positivity)
  rw [hder.deriv]
  ring

/-- The Kane factor of the density weight has derivative 5x/2 with respect to b at b = 0, at fixed reduced energy x > 0. -/
theorem deriv_density_factor (x : ℝ) (hx : 0 < x) :
    deriv (fun b ↦ √(1 + b * x) * (1 + 2 * b * x)) 0 = 5 * x / 2 := by
  have hder : HasDerivAt (fun b ↦ √(1 + b * x) * (1 + 2 * b * x)) _ 0 :=
    ((((hasDerivAt_id' _).mul_const x).const_add 1).sqrt (by positivity)).fun_mul ((((hasDerivAt_id' _).const_mul 2).mul_const x).const_add 1)
  rw [hder.deriv]
  simp
  ring

/-- With the power law τ ∝ E^(−1/2) retained, the Kane factor of the transport weight has derivative −x/2 with respect to b at b = 0, at fixed reduced energy x > 0. -/
theorem deriv_transport_factor_power_law_time (x : ℝ) (hx : 0 < x) (hne : 1 + 2 * 0 * x ≠ 0) :
    deriv (fun b ↦ (√(1 + b * x)) ^ 3 / (1 + 2 * b * x)) 0 = (-x) / 2 := by
  have hder : HasDerivAt (fun b ↦ (√(1 + b * x)) ^ 3 / (1 + 2 * b * x)) _ 0 :=
    (((((hasDerivAt_id' _).mul_const x).const_add 1).sqrt (by positivity)).fun_pow 3).fun_div ((((hasDerivAt_id' _).const_mul 2).mul_const x).const_add 1) (by positivity)
  rw [hder.deriv]
  simp
  ring

end FirstOrderKaneBandCorrectionsTo
